import Mathlib

/-!
# Error propagation for the edge scattering strength and mean free path of a rough-edged ribbon

A model carbon ribbon of width W has edge backscattering strength P and bulk mean free path λ₀. With additive scattering rates and a continuum of mode angles θ, the mode-averaged mean free path is λ̄ = (W/P)·I(ε), where ε = W/(Pλ₀) and I(ε) integrates cos²θ/(ε·cosθ + sinθ) over 0≤θ≤π/2. For small ε, I ≈ ln(2/ε) − 1. The symbol x stands for ε.

P and λ₀ are inferred from λ̄ for two ribbons that share both parameters but differ in width. The symbols sa and sb are the sensitivities −d(ln I)/d(ln ε) of ribbons 1 and 2; pp = δP/P and qq = δλ₀/λ₀ are the parameters' relative errors. The ribbons' first-order relative errors δλ̄/λ̄ are taken as given: η₁ = sa·qq − (1−sa)·pp and η₂ = sb·qq − (1−sb)·pp.
-/

open Real

namespace ErrorPropagationForTheEdgeScattering

/-- In the combination sa·η₂ − sb·η₁ of the two ribbons' first-order errors, the relative error of λ₀ cancels, leaving (sb − sa) times the relative error of P. -/
theorem error_combination_isolates_backscattering_error (sa sb pp qq : ℝ) :
    sa * (sb * qq - (1 - sb) * pp) - sb * (sa * qq - (1 - sa) * pp) = (sb - sa) * pp := by
  ring

/-- In the combination (1 − sa)·η₂ − (1 − sb)·η₁ of the two ribbons' first-order errors, the relative error of P cancels, leaving (sb − sa) times the relative error of λ₀. -/
theorem error_combination_isolates_bulk_mean_free_path_error (sa sb pp qq : ℝ) :
    (1 - sa) * (sb * qq - (1 - sb) * pp) - (1 - sb) * (sa * qq - (1 - sa) * pp) = (sb - sa) * qq := by
  ring

/-- For ε > 0, the leading-order expression B = ln(2/ε) − 1 for the integral I satisfies −ε·dB/dε = 1. -/
theorem leading_order_integral_has_slope_minus_one_in_log_epsilon (x : ℝ) (hx : 0 < x) :
    (-x) * deriv (fun x ↦ log (2 / x) - 1) x = 1 := by
  have hder : HasDerivAt (fun x ↦ log (2 / x) - 1) _ x :=
    (((hasDerivAt_const _ 2).fun_div (hasDerivAt_id' _) (by positivity)).log (by positivity)).sub_const 1
  rw [hder.deriv]
  field_simp
  ring

end ErrorPropagationForTheEdgeScattering
